import Mathlib

/-!
# Inactive-orbital terms in the exchange-trace formula for the total spin

For N electrons in orthonormal spatial orbitals common to both spins, the squared total spin (in units of ħ²) is Ŝ² = −N(N − 4)/4 − X/2. The exchange trace X sums the spin-free two-electron operators that exchange the orbitals of two electrons while keeping their spins, over all ordered orbital pairs (p, q), including p = q.

Suppose that in every determinant of a state the same k inactive orbitals are doubly occupied and the same virtual orbitals are empty. The remaining, active orbitals hold NA electrons, so N = NA + 2k. The contributions to X involving inactive orbitals are taken as given: 2k from diagonal terms, −2k(k − 1) from ordered pairs of different inactive orbitals, and −2k·NA from inactive–active pairs in both orders. The theorems are algebraic identities in which k and NA are positive real numbers.
-/

open Real

namespace InactiveOrbitalTermsInTheExchange

/-- The diagonal inactive contribution 2k, the inactive–inactive contribution −2k(k − 1) and the inactive–active contribution −2k·NA to the exchange trace add up to 2k(2 − k − NA). -/
theorem inactive_contributions_to_exchange_trace_sum (k NA : ℝ) (hk : 0 < k) (hNA : 0 < NA) :
    2 * k - 2 * k * (k - 1) - 2 * k * NA = 2 * k * (2 - k - NA) := by
  ring

/-- For N = NA + 2k electrons, the number term −N(N − 4)/4 of the spin formula equals the same term for the active electrons, −NA(NA − 4)/4, plus k(2 − k − NA). -/
theorem number_term_splits_into_active_and_inactive_parts (k NA : ℝ) (hk : 0 < k) (hNA : 0 < NA) :
    (-(NA + 2 * k)) * (NA + 2 * k - 4) / 4 = (-NA) * (NA - 4) / 4 + k * (2 - k - NA) := by
  ring

end InactiveOrbitalTermsInTheExchange
